import Mathlib

/-!
# One electron and two fixed nuclei: polynomial wavefunction factors

One electron moves in the field of two fixed point nuclei with charges Z₁ and Z₂ at distance R. In atomic units its energy is −κ²/2. Its distances from the nuclei, multiplied by κ, are s and t; nu1 = Z₁/κ and nu2 = Z₂/κ. With ψ = e^(−s)F(s,t), F a polynomial, the Schrödinger equation is (∇² + 2nu1/s + 2nu2/t − 1)ψ = 0 in lengths scaled by κ, and is multiplied by st·e^s. G is the part of F of highest total degree.

For Z₁ = 20, Z₂ = 4 and κ = 8, ell0 is κR at R = √10/12, and p0 = ell0/2. The coordinate zst, also scaled by κ, runs along the axis from nucleus 1 towards nucleus 2. Fst = Apoly + t·Bpoly is the polynomial factor, and q0 is the coefficient of s in Bpoly. The spheroidal coordinates are ξ = (s+t)/ell0 and η = (s−t)/ell0.
-/

open Real

namespace OneElectronAndTwoFixedNuclei

/-- For G = (s+t)³(s−t)², the terms of the Schrödinger equation that raise the total degree by one add up to G times (nu1+nu2−4)(s+t) − (nu1−nu2−3)(s−t). -/
theorem degree_raising_terms_for_cubic_quadratic_leading_part (s t nu1 nu2 G : ℝ) (hs : 0 < s) (ht : 0 < t) (hnu1 : 0 < nu1) (hnu2 : 0 < nu2)
    (eG : G = (s + t) ^ 3 * (s - t) ^ 2) :
    (-2) * s * t * deriv (fun s ↦ (s + t) ^ 3 * (s - t) ^ 2) s - (s ^ 2 + t ^ 2) * deriv (fun t ↦ (s + t) ^ 3 * (s - t) ^ 2) t + (2 * (nu1 - 1) * t + 2 * nu2 * s) * G = ((nu1 + nu2 - 4) * (s + t) - (nu1 - nu2 - 3) * (s - t)) * G := by
  subst eG
  have hder1 : HasDerivAt (fun s ↦ (s + t) ^ 3 * (s - t) ^ 2) _ s :=
    (((hasDerivAt_id' _).add_const t).fun_pow 3).fun_mul (((hasDerivAt_id' _).sub_const t).fun_pow 2)
  have hder2 : HasDerivAt (fun t ↦ (s + t) ^ 3 * (s - t) ^ 2) _ t :=
    (((hasDerivAt_id' _).const_add s).fun_pow 3).fun_mul (((hasDerivAt_id' _).const_sub s).fun_pow 2)
  rw [hder1.deriv, hder2.deriv]
  ring

/-- The polynomial factor Apoly + t·Bpoly equals ell0²/2 times the product of ξ² − (2√10/5)ξ − 7/5 and η + √10/5. -/
theorem polynomial_factor_eq_product_in_spheroidal_coordinates (s t q0 p0 ell0 zst Apoly Bpoly Fst : ℝ) (hs : 0 < s) (ht : 0 < t) (eq0 : q0 = √10 / 5)
    (ep0 : p0 = √10 / 3) (eell0 : ell0 = 2 * p0)
    (ezst : zst = (s ^ 2 + ell0 ^ 2 - t ^ 2) / (2 * ell0))
    (eApoly : Apoly = s * zst + q0 * s ^ 2 - 4 * zst - 16 * q0 / 3 * s + 32 * q0 / 9)
    (eBpoly : Bpoly = zst + q0 * s - 2 * q0 / 3) (eFst : Fst = Apoly + t * Bpoly) :
    Fst = ell0 ^ 2 / 2 * (((s + t) / ell0) ^ 2 - 2 * √10 / 5 * (s + t) / ell0 - 7 / 5) * ((s - t) / ell0 + √10 / 5) := by
  subst eFst eBpoly eApoly ezst eell0 ep0 eq0
  field_simp
  rw [Real.sq_sqrt (by positivity)]
  ring

end OneElectronAndTwoFixedNuclei
